import Mathlib

/-!
# Feedback, ionisation and differential resistance in a Townsend discharge

A steady Townsend discharge runs between parallel plates a distance sd apart. Each ion reaching the cathode releases sg electrons on average, the only source of electrons there; je0 is the electron fraction of the current density at the cathode. The ionisation coefficient is alf = sA·sp·exp(−sB·sp/sE), with pressure sp, field magnitude sE and gas constants sA and sB.

For the voltage shift, sE is the breakdown field and sA is instead the ratio α″/α′ at that field, where α is the ionisation coefficient and primes mean d/dE at fixed pressure. There sj is the total current density and sm is ε₀μᵢ, with μᵢ the constant ion mobility. The ion charge is taken as uniform and weak, electron space charge is neglected, and the shift from the breakdown voltage is kept to order sj².
-/

open Real

namespace FeedbackIonisationAndDifferentialResistanceIn

/-- If the electron fraction of the current at the cathode is 1/(1 + 1/γ), it equals γ times the ion fraction there. Here γ is the number of electrons released per ion. -/
theorem cathode_electron_fraction_satisfies_ion_feedback (sg je0 : ℝ) (hsg : 0 < sg) (eje0 : je0 = 1 / (1 + 1 / sg)) :
    je0 = sg * (1 - je0) := by
  subst eje0
  field_simp
  ring

/-- The derivative of Townsend's ionisation coefficient α = A·p·exp(−B·p/E) with respect to the field E, at fixed pressure p, is α·B·p/E². -/
theorem deriv_ionisation_coefficient_wrt_field (sE sp sA sB alf : ℝ) (hsE : 0 < sE) (hsp : 0 < sp) (hsA : 0 < sA) (hsB : 0 < sB)
    (ealf : alf = sA * sp * exp ((-sB) * sp / sE)) :
    deriv (fun sE ↦ sA * sp * exp ((-sB) * sp / sE)) sE = alf * sB * sp / sE ^ 2 := by
  subst ealf
  have hder : HasDerivAt (fun sE ↦ sA * sp * exp ((-sB) * sp / sE)) _ sE :=
    ((hasDerivAt_const _ ((-sB) * sp)).fun_div (hasDerivAt_id' _) (by positivity)).exp.const_mul (sA * sp)
  rw [hder.deriv]
  ring

/-- For positive α″/α′, the derivative of the voltage shift −(α″/α′)·(j/(ε₀μᵢE))²·d³/24 with respect to the current density j is −(α″/α′)·d³·j/(12·(ε₀μᵢE)²), where E is the breakdown field. This is the differential resistance for unit area. -/
theorem deriv_voltage_shift_wrt_current_density (sd sE sA sj sm : ℝ) (hsd : 0 < sd) (hsE : 0 < sE) (hsA : 0 < sA) (hsj : 0 < sj)
    (hsm : 0 < sm) :
    deriv (fun sj ↦ (-sA) * (sj / (sm * sE)) ^ 2 * sd ^ 3 / 24) sj = (-sA) * sd ^ 3 * sj / (12 * (sm * sE) ^ 2) := by
  have hder : HasDerivAt (fun sj ↦ (-sA) * (sj / (sm * sE)) ^ 2 * sd ^ 3 / 24) _ sj :=
    (((((hasDerivAt_id' _).div_const (sm * sE)).fun_pow 2).const_mul (-sA)).mul_const (sd ^ 3)).div_const 24
  rw [hder.deriv]
  ring

end FeedbackIonisationAndDifferentialResistanceIn
